import Mathlib

/-!
# Escape of ¹⁰B neutron-capture ions through one face of a glass film

Neutron captures, n + ¹⁰B → ⁷Li + α, occur in a plane, laterally unbounded glass film of thickness ts at a uniform, steady rate Cs per unit volume. Each ion species is emitted isotropically. Ions fly independently on straight lines and stop after a fixed range: Rs for one species, Rb for the other. The first species' current through the exit face (ions per unit area and time) is Jthin = (Cs·ts/2)(1 − ts/(2·Rs)) for ts ≤ Rs and Jthick = Cs·Rs/4 for ts ≥ Rs.

In the transport description, xs is the distance from the back face, where no ions enter, and mu > 0 is the cosine of the angle between the flight direction and the exit face's outward normal. psit is the ion flux (speed times distribution in position, mu and path length), Laplace-transformed in the path length flown, with transform variable ks.
-/

open Real

namespace EscapeOfBNeutronCaptureIons

/-- The expression (Cs/2)·z·(1 − z/(2·Rs)) for the escaping ions born down to depth z below the exit face equals the thick-film current Cs·Rs/4 at z = Rs. -/
theorem depth_antiderivative_at_range_eq_thick_film_current (Cs Rs Jthick : ℝ) (hCs : 0 < Cs) (hRs : 0 < Rs) (eJthick : Jthick = Cs * Rs / 4) :
    Cs * Rs / 2 * (1 - Rs / (2 * Rs)) = Jthick := by
  subst eJthick
  field_simp
  ring

/-- The rate per unit area Cs·ts/2 of ions starting towards the exit face, minus the rate Cs·ts²/(4·Rs) of those that stop before reaching it, equals the thin-film current Jthin. -/
theorem outward_rate_minus_stopped_rate_eq_thin_film_current (Cs ts Rs Jthin : ℝ) (hCs : 0 < Cs) (hts : 0 < ts) (hRs : 0 < Rs)
    (eJthin : Jthin = Cs * ts / 2 * (1 - ts / (2 * Rs))) :
    Cs * ts / 2 - Cs * ts ^ 2 / (4 * Rs) = Jthin := by
  subst eJthin
  ring

/-- For mu > 0, the transformed flux psit = (Cs/(2·ks))(1 − exp(−ks·xs/mu)) satisfies the Laplace-transformed transport equation mu·d(psit)/d(xs) + ks·psit = Cs/2 at every xs > 0. -/
theorem transformed_flux_solves_transport_equation (Cs ks xs mu psit : ℝ) (hCs : 0 < Cs) (hks : 0 < ks) (hxs : 0 < xs) (hmu : 0 < mu)
    (epsit : psit = Cs / (2 * ks) * (1 - exp ((-ks) * xs / mu))) :
    mu * deriv (fun xs ↦ Cs / (2 * ks) * (1 - exp ((-ks) * xs / mu))) xs + ks * psit = Cs / 2 := by
  subst epsit
  have hder : HasDerivAt (fun xs ↦ Cs / (2 * ks) * (1 - exp ((-ks) * xs / mu))) _ xs :=
    ((((hasDerivAt_id' _).const_mul (-ks)).div_const mu).exp.const_sub 1).const_mul (Cs / (2 * ks))
  rw [hder.deriv]
  field_simp
  ring

/-- For mu > 0, the transformed flux (Cs/(2·ks))(1 − exp(−ks·xs/mu)) is zero at the back face, xs = 0. -/
theorem transformed_flux_vanishes_at_back_face (Cs ks mu : ℝ) (hCs : 0 < Cs) (hks : 0 < ks) (hmu : 0 < mu) :
    Cs / (2 * ks) * (1 - exp ((-ks) * 0 / mu)) = 0 := by
  norm_num

/-- The sum of the thin-film currents for the ranges Rs and Rb, divided by the capture rate per unit area Cs·ts, equals 1 − (ts/4)(1/Rs + 1/Rb). -/
theorem thin_film_two_species_yield_per_capture (Cs ts Rs Rb Jthin : ℝ) (hCs : 0 < Cs) (hts : 0 < ts) (hRs : 0 < Rs) (hRb : 0 < Rb)
    (eJthin : Jthin = Cs * ts / 2 * (1 - ts / (2 * Rs))) :
    (Jthin + Cs * ts / 2 * (1 - ts / (2 * Rb))) / (Cs * ts) = 1 - ts / 4 * (1 / Rs + 1 / Rb) := by
  subst eJthin
  field_simp
  ring

end EscapeOfBNeutronCaptureIons
